import Mathlib

/-!
# Differences of step contrast energies in low-energy electron microscopy

In low-energy electron microscopy, electrons at normal incidence are reflected by two identical terraces separated by a step of height d. The specular intensity at the step is zero when the two reflected waves have opposite sign. This happens at the kinetic energies ee·(n + 1/2)² in vacuum, where n is the order of the zero, counted from 0, and ee = h²/(8md²), with the Planck constant h and the electron mass m. The instrument displays each energy with a constant offset w added, so the zero of order n appears at ee·(n + 1/2)² + w. The theorems take these displayed energies as given and treat n, ee and w as positive real numbers.
-/

open Real

namespace DifferencesOfStepContrastEnergiesIn

/-- The displayed energies of the intensity zeros of orders n and n + 1 differ by 2·ee·(n + 1). -/
theorem displayed_energy_first_difference (n ee w : ℝ) (hn : 0 < n) (hee : 0 < ee) (hw : 0 < w) :
    ee * (n + 3 / 2) ^ 2 + w - (ee * (n + 1 / 2) ^ 2 + w) = 2 * ee * (n + 1) := by
  ring

/-- The second difference of the displayed energies of three successive intensity zeros, of orders n, n + 1 and n + 2, equals 2·ee. -/
theorem displayed_energy_second_difference (n ee w : ℝ) (hn : 0 < n) (hee : 0 < ee) (hw : 0 < w) :
    ee * (n + 5 / 2) ^ 2 + w - 2 * (ee * (n + 3 / 2) ^ 2 + w) + (ee * (n + 1 / 2) ^ 2 + w) = 2 * ee := by
  ring

end DifferencesOfStepContrastEnergiesIn
